import Mathlib

/-!
# Resistance and resistance noise of a metal line thinned by a void

An ohmic line of length L carries a constant current, uniform over each cross-section A(x). Its resistivity has uniform mean ρ and small, spatially uncorrelated fluctuations of uniform strength C, giving resistance ρ∫dx/A and resistance-noise spectrum C∫dx/A³.

A void of length l reduces the cross-section from A₀ to a·A₀. With q = l/L, the fractional resistance rise is Ds = q(1/a − 1) and the fractional noise rise is q(1/a³ − 1).

For general thinning profiles, uu is the local ratio A₀/A(x) and ms is a positive number, chosen in the derivation as the length average of uu.

A lifetime ends when the noise or resistance reaches a set limit. The void deepens at fixed length and constant volume rate, so elapsed time is proportional to 1 − a. The theorems are algebraic steps within this model.
-/

open Real

namespace ResistanceAndResistanceNoiseOfA

/-- For a void with remaining area fraction a > 0, a ≠ 1, the ratio (1/a³ − 1)/(1/a − 1) of the fractional noise rise to the fractional resistance rise equals 1 + 1/a + 1/a². -/
theorem noise_rise_over_resistance_rise (a : ℝ) (ha : 0 < a) (hne : 1 / a - 1 ≠ 0) :
    (1 / a ^ 3 - 1) / (1 / a - 1) = 1 + 1 / a + 1 / a ^ 2 := by
  grind

/-- For a void with length fraction q > 0 and fractional resistance rise Ds > 0, inserting the area fraction a = 1/(1 + Ds/q) into the fractional noise rise q(1/a³ − 1) gives 3Ds + 3Ds²/q + Ds³/q². -/
theorem noise_rise_in_terms_of_resistance_rise (Ds q : ℝ) (hDs : 0 < Ds) (hq : 0 < q) :
    q * (1 / (1 / (1 + Ds / q)) ^ 3 - 1) = 3 * Ds + 3 * Ds ^ 2 / q + Ds ^ 3 / q ^ 2 := by
  field_simp
  ring

/-- For positive uu and ms, the cube of the local area ratio uu minus its tangent-line approximation at ms equals (uu − ms)²(uu + 2ms). -/
theorem area_ratio_cube_minus_tangent_factorization (uu ms : ℝ) (huu : 0 < uu) (hms : 0 < ms) :
    uu ^ 3 - ms ^ 3 - 3 * ms ^ 2 * (uu - ms) = (uu - ms) ^ 2 * (uu + 2 * ms) := by
  ring

/-- For a > 0 with a³ ≠ 1, the ratio (1 − a)/(1 − a³) equals 1/(1 + a + a²). This is the noise lifetime divided by the resistance lifetime for equal fractional limits, where the remaining area fraction is a at the noise limit and a³ at the resistance limit. -/
theorem lifetime_ratio_at_equal_fractional_limits (a : ℝ) (ha : 0 < a) (hne : 1 - a ^ 3 ≠ 0) :
    (1 - a) / (1 - a ^ 3) = 1 / (1 + a + a ^ 2) := by
  field_simp
  ring

end ResistanceAndResistanceNoiseOfA
